import Mathlib

/-!
# Closing time and depth of an etched V-groove in silicon

A long slot of width Ws along ⟨110⟩ in an inert mask on (100) silicon is etched in KOH. A (100) floor and two {111} walls recede along their normals at constant rates A and R₁₁₁. With q = √3·R₁₁₁/A, the apex where the wall planes meet starts at depth Ws/√2 and descends at the rate q·A. For q < 1 the floor reaches this apex, closing the V, at time t* = Ws/(√2·(A − q·A)) and depth d* = A·t*. These formulas are taken as premises.

The slot width, floor rate and wall rate are then multiplied by positive factors ws, fs and gs, respectively; the groove still closes if q·gs/fs < 1. At fixed slot width, the ratio of new to old closing depth is (1 − q)/(1 − q·gs/fs).
-/

open Real

namespace ClosingTimeAndDepthOfAn

/-- Multiplying the slot width by ws, the floor rate by fs and the wall rate by gs multiplies the closing time by (ws/fs)·(1 − q)/(1 − q·gs/fs). -/
theorem closing_time_ratio (Ws A q ws fs gs : ℝ) (hWs : 0 < Ws) (hA : 0 < A) (hq : 0 < q) (hws : 0 < ws)
    (hfs : 0 < fs) (hgs : 0 < gs) (hne : Ws / (√2 * (A - q * A)) ≠ 0)
    (hne1 : √2 * (fs * A - gs * q * A) ≠ 0) (hne2 : √2 * (A - q * A) ≠ 0)
    (hne3 : 1 - q * gs / fs ≠ 0) :
    ws * Ws / (√2 * (fs * A - gs * q * A)) / (Ws / (√2 * (A - q * A))) = ws / fs * (1 - q) / (1 - q * gs / fs) := by
  field_simp

/-- At fixed slot width, the relative change of the closing depth equals q·(gs/fs − 1)/(1 − q·gs/fs). -/
theorem relative_change_of_closing_depth (q fs gs : ℝ) (hq : 0 < q) (hfs : 0 < fs) (hgs : 0 < gs) (hne : 1 - q * gs / fs ≠ 0) :
    (1 - q) / (1 - q * gs / fs) - 1 = q * (gs / fs - 1) / (1 - q * gs / fs) := by
  grind

/-- At fixed slot width, the derivative with respect to q of the ratio of new to old closing depth equals gs/fs − 1 at q = 0. -/
theorem depth_ratio_derivative_at_zero_wall_rate (fs gs : ℝ) (hfs : 0 < fs) (hgs : 0 < gs) (hne : 1 - 0 * gs / fs ≠ 0) :
    deriv (fun q ↦ (1 - q) / (1 - q * gs / fs)) 0 = gs / fs - 1 := by
  have hder : HasDerivAt (fun q ↦ (1 - q) / (1 - q * gs / fs)) _ 0 :=
    ((hasDerivAt_id' _).const_sub 1).fun_div ((((hasDerivAt_id' _).mul_const gs).div_const fs).const_sub 1) (by positivity)
  rw [hder.deriv]
  ring

/-- At fixed slot width, when the floor rate and the wall rate are multiplied by the same factor fs, the ratio of new to old closing depth is 1. -/
theorem closing_depth_unchanged_by_common_rate_factor (q fs : ℝ) (hq : 0 < q) (hfs : 0 < fs) (hne : 1 - q * fs / fs ≠ 0) :
    (1 - q) / (1 - q * fs / fs) = 1 := by
  grind

end ClosingTimeAndDepthOfAn
